import Mathlib

/-!
# The fraction of open radical sites on a diamond surface in atomic hydrogen

A diamond surface has equivalent, independently reacting sites, either hydrogen-terminated (C–H) or open (C*). Hydrogen atoms, with time-independent number density n at the surface, open terminated sites by abstraction at the per-site rate k1·n and close open sites by recombination at the per-site rate k2·n. With only these reactions, f0 = k1/(k1 + k2) is the steady open fraction, fi the initial open fraction, and ft the open fraction at time t.

The extended model adds two per-site rates, both independent of n. Thermal desorption opens terminated sites at the rate kd. Refilling by H₂ and attachment of carbon-bearing radicals close open sites at the combined rate r. W = (k1 + k2)·n + kd + r is the sum of all the rates, and fs = (k1·n + kd)/W is the steady open fraction. The quantities k1, k2, n, kd, r, t and fi are positive.
-/

open Real

namespace TheFractionOfOpenRadicalSites

/-- The open fraction ft = f0 + (fi − f0)·exp(−(k1 + k2)·n·t) satisfies the balance of abstraction and recombination: its derivative with respect to t is k1·n·(1 − ft) − k2·n·ft. -/
theorem exponential_relaxation_solves_site_balance (k1 k2 n t fi f0 ft : ℝ) (hk1 : 0 < k1) (hk2 : 0 < k2) (hn : 0 < n) (ht : 0 < t)
    (hfi : 0 < fi) (ef0 : f0 = k1 / (k1 + k2))
    (eft : ft = f0 + (fi - f0) * exp ((-(k1 + k2)) * n * t)) :
    deriv (fun t ↦ k1 / (k1 + k2) + (fi - k1 / (k1 + k2)) * exp ((-(k1 + k2)) * n * t)) t = k1 * n * (1 - ft) - k2 * n * ft := by
  subst eft ef0
  have hder : HasDerivAt (fun t ↦ k1 / (k1 + k2) + (fi - k1 / (k1 + k2)) * exp ((-(k1 + k2)) * n * t)) _ t :=
    (((hasDerivAt_id' _).const_mul ((-(k1 + k2)) * n)).exp.const_mul (fi - k1 / (k1 + k2))).const_add (k1 / (k1 + k2))
  rw [hder.deriv]
  field_simp
  ring

/-- At the open fraction fs, the opening of sites by abstraction and desorption, (k1·n + kd)·(1 − fs), equals their closing by recombination, refilling and attachment, (k2·n + r)·fs. -/
theorem steady_fraction_balances_opening_and_closing (k1 k2 n kd r W fs : ℝ) (hk1 : 0 < k1) (hk2 : 0 < k2) (hn : 0 < n) (hkd : 0 < kd)
    (hr : 0 < r) (eW : W = (k1 + k2) * n + kd + r) (efs : fs = (k1 * n + kd) / W) :
    (k1 * n + kd) * (1 - fs) = (k2 * n + r) * fs := by
  subst efs eW
  field_simp
  ring

/-- At fixed k1, k2, kd and r, the derivative of the steady open fraction (k1·n + kd)/((k1 + k2)·n + kd + r) with respect to the atom density n is (k1·r − k2·kd)/W². -/
theorem derivative_of_steady_fraction_with_respect_to_atom_density (k1 k2 n kd r W : ℝ) (hk1 : 0 < k1) (hk2 : 0 < k2) (hn : 0 < n) (hkd : 0 < kd)
    (hr : 0 < r) (eW : W = (k1 + k2) * n + kd + r) :
    deriv (fun n ↦ (k1 * n + kd) / ((k1 + k2) * n + kd + r)) n = (k1 * r - k2 * kd) / W ^ 2 := by
  subst eW
  have hder : HasDerivAt (fun n ↦ (k1 * n + kd) / ((k1 + k2) * n + kd + r)) _ n :=
    (((hasDerivAt_id' _).const_mul k1).add_const kd).fun_div ((((hasDerivAt_id' _).const_mul (k1 + k2)).add_const kd).add_const r) (by positivity)
  rw [hder.deriv]
  ring

/-- With desorption, refilling and attachment included, the relative departure (fs − f0)/f0 of the steady open fraction from its two-reaction value equals (kd·k2/k1 − r)/W. -/
theorem relative_departure_from_two_reaction_fraction (k1 k2 n kd r W f0 fs : ℝ) (hk1 : 0 < k1) (hk2 : 0 < k2) (hn : 0 < n) (hkd : 0 < kd)
    (hr : 0 < r) (eW : W = (k1 + k2) * n + kd + r) (ef0 : f0 = k1 / (k1 + k2))
    (efs : fs = (k1 * n + kd) / W) :
    (fs - f0) / f0 = (kd * k2 / k1 - r) / W := by
  subst efs ef0 eW
  field_simp
  ring

end TheFractionOfOpenRadicalSites
